import Mathlib

/-!
# Kick-out diffusion of zinc in silicon

Interstitial zinc in dislocation-free silicon takes lattice sites and releases self-interstitials, in local equilibrium; substitutional zinc is immobile.

With interstitial zinc uniform at its equilibrium concentration, prof = KS·(b·tau + x²) is a sample profile of substitutional zinc and selfint the self-interstitial concentration. KS and KI are their equilibrium values, tau is time, x a dimensionless position, b a rate constant.

If interstitial zinc varies, with faces at equilibrium and storage of both interstitial species neglected, s and wr are the substitutional zinc and self-interstitial concentrations over their equilibrium values. r is diffusivity times equilibrium concentration for self-interstitials, divided by the same product for interstitial zinc.

For uniform interstitial zinc and dominant substitutional zinc, va and wa are values at one point of two profiles of the relative self-interstitial concentration, a2 and b2 their second derivatives in position.
-/

open Real

namespace KickOutDiffusionOfZincIn

/-- For the sample profile, the time derivative of the substitutional zinc concentration minus the self-interstitial concentration is that of the zinc concentration alone times 1 + selfint/prof. -/
theorem deriv_zinc_sub_selfinterstitial_eq (x tau KI KS b prof selfint : ℝ) (hx : 0 < x) (htau : 0 < tau) (hKI : 0 < KI)
    (hKS : 0 < KS) (hb : 0 < b) (eprof : prof = KS * (b * tau + x ^ 2))
    (eselfint : selfint = KI * KS / prof) :
    deriv (fun tau ↦ KS * (b * tau + x ^ 2) - KI * KS / (KS * (b * tau + x ^ 2))) tau = (1 + selfint / prof) * deriv (fun tau ↦ KS * (b * tau + x ^ 2)) tau := by
  subst eselfint eprof
  have hder1 : HasDerivAt (fun tau ↦ KS * (b * tau + x ^ 2) - KI * KS / (KS * (b * tau + x ^ 2))) _ tau :=
    ((((hasDerivAt_id' _).const_mul b).add_const (x ^ 2)).const_mul KS).fun_sub ((hasDerivAt_const _ (KI * KS)).fun_div ((((hasDerivAt_id' _).const_mul b).add_const (x ^ 2)).const_mul KS) (by positivity))
  have hder2 : HasDerivAt (fun tau ↦ KS * (b * tau + x ^ 2)) _ tau :=
    (((hasDerivAt_id' _).const_mul b).add_const (x ^ 2)).const_mul KS
  rw [hder1.deriv, hder2.deriv]
  field_simp
  ring

/-- The relative self-interstitial concentration (1 + r)/(s + r) satisfies the equation that combines mass action with the balance of the two interstitial fluxes. -/
theorem selfinterstitial_ratio_satisfies_mass_action_and_flux_balance (s r wr : ℝ) (hs : 0 < s) (hr : 0 < r) (ewr : wr = (1 + r) / (s + r)) :
    s * wr = 1 - r * (wr - 1) := by
  subst ewr
  field_simp
  ring

/-- The relative self-interstitial concentration (1 + r)/(s + r) falls with the relative zinc content s at the rate (1 + r)/(s + r)². -/
theorem neg_deriv_selfinterstitial_ratio_eq (s r : ℝ) (hs : 0 < s) (hr : 0 < r) :
    -deriv (fun s ↦ (1 + r) / (s + r)) s = (1 + r) / (s + r) ^ 2 := by
  have hder : HasDerivAt (fun s ↦ (1 + r) / (s + r)) _ s :=
    (hasDerivAt_const _ (1 + r)).fun_div ((hasDerivAt_id' _).add_const r) (by positivity)
  rw [hder.deriv]
  ring

/-- The difference between the nonlinear diffusion terms va²·a2 and wa²·b2 of two profiles splits into a part proportional to the difference of their second derivatives and a part proportional to the difference of their values. -/
theorem diffusion_term_difference_regrouped (va wa a2 b2 : ℝ) (hva : 0 < va) (hwa : 0 < wa) :
    va ^ 2 * a2 - wa ^ 2 * b2 = wa ^ 2 * (a2 - b2) + (va + wa) * a2 * (va - wa) := by
  ring

end KickOutDiffusionOfZincIn
